import Mathlib

/-!
# Density-weighted height and mass balance above a hot rotating disc, for example profiles

A hot disc rotates with angular velocity Om in an ideal gas at fixed pressure, with ambient density r0, temperature T∞ and kinematic viscosity ν∞. The height z above the disc is dimensionless. The temperature ratio T/T∞ is given the example profile th = 1 + b·exp(−z), where b is the disc's relative excess temperature; the density is rho = r0/th. With q = √(Om/ν∞), the density-weighted height η (eta) is q times the integral of rho/r0 from 0 to z.

At distance r from the axis the radial velocity is r·Fz, with Fz = Om·f(η). The axial mass flux is rho·w = r0·(Om/q)·H(η), where w is the axial velocity. The example profiles f = η·exp(−η) and H = −2(1 − (1 + η)·exp(−η)) are chosen, not derived from the momentum balances. The quantities z, b, q, r0 and Om are positive.
-/

open Real

namespace DensityWeightedHeightAndMassBalance

/-- For the temperature profile th = 1 + b·exp(−z), the closed form η = q·log((exp z + b)/(1 + b)) has the derivative q·rho/r0 with respect to z, as required of the density-weighted height. -/
theorem weighted_height_slope_for_exponential_temperature_profile (z b q r0 th rho : ℝ) (hz : 0 < z) (hb : 0 < b) (hq : 0 < q) (hr0 : 0 < r0)
    (eth : th = 1 + b * exp (-z)) (erho : rho = r0 / th) :
    deriv (fun z ↦ q * log ((exp z + b) / (1 + b))) z = q * rho / r0 := by
  subst erho eth
  have hder : HasDerivAt (fun z ↦ q * log ((exp z + b) / (1 + b))) _ z :=
    ((((hasDerivAt_id' _).exp.add_const b).div_const (1 + b)).log (by positivity)).const_mul q
  rw [hder.deriv]
  simp only [Real.exp_add, Real.exp_sub, Real.exp_neg]
  field_simp

/-- For the example profiles of temperature, f and H, with η = q·log((exp z + b)/(1 + b)), the axial mass flux r0·(Om/q)·H(η) has the derivative −2·rho·Fz with respect to z, so these profiles satisfy the mass balance. -/
theorem example_flow_profiles_satisfy_mass_balance (z b q r0 Om eta Fz th rho : ℝ) (hz : 0 < z) (hb : 0 < b) (hq : 0 < q) (hr0 : 0 < r0)
    (hOm : 0 < Om) (eeta : eta = q * log ((exp z + b) / (1 + b)))
    (eFz : Fz = Om * (eta * exp (-eta))) (eth : th = 1 + b * exp (-z)) (erho : rho = r0 / th) :
    deriv (fun z ↦ r0 * (Om / q) * ((-2) * (1 - (1 + q * log ((exp z + b) / (1 + b))) * exp (-(q * log ((exp z + b) / (1 + b))))))) z = (-2) * rho * Fz := by
  subst erho eth eFz eeta
  have hder : HasDerivAt (fun z ↦ r0 * (Om / q) * ((-2) * (1 - (1 + q * log ((exp z + b) / (1 + b))) * exp (-(q * log ((exp z + b) / (1 + b))))))) _ z :=
    (((((((((hasDerivAt_id' _).exp.add_const b).div_const (1 + b)).log (by positivity)).const_mul q).const_add 1).fun_mul (((((hasDerivAt_id' _).exp.add_const b).div_const (1 + b)).log (by positivity)).const_mul q).fun_neg.exp).const_sub 1).const_mul (-2)).const_mul (r0 * (Om / q))
  rw [hder.deriv]
  simp only [Real.exp_add, Real.exp_sub, Real.exp_neg]
  field_simp
  ring

end DensityWeightedHeightAndMassBalance
